import Mathlib

/-!
# Contact resistance and contact resistivity in the transfer-length model

Metal contacts of length dd span a semiconductor mesa of width w. The metal is equipotential, the interface is ohmic with contact resistivity ρc, and the thin layer has the same sheet resistance rs in the gaps and under the contacts. The transfer length is lt = √(ρc/rs), so ρc = rs·lt².

Let x be the distance under a contact from the edge where current enters. The layer's current I and its voltage V relative to the metal obey dV/dx = −(rs/w)·I and dI/dx = −(w/ρc)·V. With I(dd) = 0, the current profile, taken as given here, is I(x)/I(0) = sinh((dd − x)/lt)/sinh(dd/lt). One contact's resistance is V(0)/I(0).

For long contacts (dd ≫ lt), the resistance between two contacts separated by a gap L is b + m·L, with slope m = rs/w and intercept b = 2·rs·lt/w. The quantities dd, lt, rs and w are positive.
-/

open Real

namespace ContactResistanceAndContactResistivityIn

/-- The derivative of the normalized current profile with respect to x at x = 0, multiplied by −rs·lt²/w = −ρc/w, equals (rs·lt/w)·coth(dd/lt). In the model this is the resistance V(0)/I(0) of one contact. -/
theorem contact_resistance_from_current_profile (dd lt rs w : ℝ) (hdd : 0 < dd) (hlt : 0 < lt) (hrs : 0 < rs) (hw : 0 < w) :
    (-(rs * lt ^ 2 / w)) * deriv (fun x ↦ sinh ((dd - x) / lt) / sinh (dd / lt)) 0 = rs * lt / w * cosh (dd / lt) / sinh (dd / lt) := by
  have hder : HasDerivAt (fun x ↦ sinh ((dd - x) / lt) / sinh (dd / lt)) _ 0 :=
    (((hasDerivAt_id' _).const_sub dd).div_const lt).sinh.div_const (sinh (dd / lt))
  rw [hder.deriv]
  field_simp
  ring

/-- With the long-contact intercept b = 2·rs·lt/w and slope m = rs/w, the combination w·b²/(4m) equals rs·lt², the contact resistivity. -/
theorem contact_resistivity_from_slope_and_intercept (lt rs w : ℝ) (hlt : 0 < lt) (hrs : 0 < rs) (hw : 0 < w) :
    w * (2 * rs * lt / w) ^ 2 / (4 * (rs / w)) = rs * lt ^ 2 := by
  field_simp
  ring

end ContactResistanceAndContactResistivityIn
